import Mathlib

/-!
# Kröner's self-consistent shear modulus of a cubic polycrystal

A texture-free polycrystal of cubic grains, such as copper, is modelled by Kröner's method: each grain is an elastic sphere in an isotropic medium with shear modulus Gs and the crystal's bulk modulus (Ks or pK). The crystal has stiffnesses p11, p12, p44 (c₁₁, c₁₂, c₄₄) and two shear moduli, (c₁₁−c₁₂)/2 (es or pe) and c₄₄ (ms or p44).

The following are taken as given. The sphere's shear response coefficient is p = 3(Ks+2Gs)/(5Gs(3Ks+4Gs)); it defines the auxiliary modulus ζ = 1/(2p)−Gs, written zs or pz. Averaging over orientations gives the shear modulus g(zs) = 1/[(2/5)/(es+zs) + (3/5)/(ms+zs)] − zs. Self-consistency requires 2(pe−Gs)/(pe+pz) + 3(p44−Gs)/(p44+pz) = 0. The diffraction constant ½S₂ is linear in the orientation factor Γ = (h²k²+k²l²+l²h²)/(h²+k²+l²)² of the reflection hkl; its Kröner slope divided by its Reuss (uniform-stress) slope is q = (Gs+zs)·es·ms/(Gs(es+zs)(ms+zs)).
-/

open Real

namespace KrNerSSelfConsistentShear

/-- For positive bulk and shear moduli of the medium, the auxiliary modulus ζ = 1/(2p) − Gs equals Gs(9Ks + 8Gs)/(6(Ks + 2Gs)). -/
theorem auxiliary_modulus_closed_form (Ks Gs : ℝ) (hKs : 0 < Ks) (hGs : 0 < Gs) :
    5 * Gs * (3 * Ks + 4 * Gs) / (6 * (Ks + 2 * Gs)) - Gs = Gs * (9 * Ks + 8 * Gs) / (6 * (Ks + 2 * Gs)) := by
  field_simp
  ring

/-- For positive stiffnesses and Gs, the left side of the self-consistency condition, with ζ inserted for pz and the denominators cleared, equals −40(Gs³ + a·Gs² + b·Gs + c). Here a = (5c₁₁ + 4c₁₂)/8, b = −c₄₄(7c₁₁ − 4c₁₂)/8 and c = −c₄₄(c₁₁ − c₁₂)(c₁₁ + 2c₁₂)/8. -/
theorem cleared_self_consistency_expression_eq_cubic (Gs p11 p12 p44 pK pe pz : ℝ) (hGs : 0 < Gs) (hp11 : 0 < p11) (hp12 : 0 < p12)
    (hp44 : 0 < p44) (epK : pK = (p11 + 2 * p12) / 3) (epe : pe = (p11 - p12) / 2)
    (epz : pz = Gs * (9 * pK + 8 * Gs) / (6 * (pK + 2 * Gs))) :
    6 * (pK + 2 * Gs) * (2 * (pe - Gs) * (p44 + pz) + 3 * (p44 - Gs) * (pe + pz)) = (-40) * (Gs ^ 3 + (5 * p11 + 4 * p12) / 8 * Gs ^ 2 - p44 * (7 * p11 - 4 * p12) / 8 * Gs - p44 * (p11 - p12) * (p11 + 2 * p12) / 8) := by
  subst epz epe epK
  field_simp
  ring

/-- For positive crystal shear moduli, the averaged shear modulus g at zs = 0 equals the Reuss value 5·es·ms/(2ms + 3es). -/
theorem averaged_shear_modulus_at_zero_eq_reuss (es ms : ℝ) (hes : 0 < es) (hms : 0 < ms) (hne : 2 / 5 / (es + 0) + 3 / 5 / (ms + 0) ≠ 0)
    (hne1 : es + 0 ≠ 0) (hne2 : ms + 0 ≠ 0) :
    1 / (2 / 5 / (es + 0) + 3 / 5 / (ms + 0)) - 0 = 5 * es * ms / (2 * ms + 3 * es) := by
  field_simp
  ring

/-- For positive es, ms and zs, the derivative of the averaged shear modulus g with respect to zs is 6(ms − es)²/[2(ms + zs) + 3(es + zs)]². -/
theorem averaged_shear_modulus_derivative (es ms zs : ℝ) (hes : 0 < es) (hms : 0 < ms) (hzs : 0 < zs) :
    deriv (fun zs ↦ 1 / (2 / 5 / (es + zs) + 3 / 5 / (ms + zs)) - zs) zs = 6 * (ms - es) ^ 2 / (2 * (ms + zs) + 3 * (es + zs)) ^ 2 := by
  have hder : HasDerivAt (fun zs ↦ 1 / (2 / 5 / (es + zs) + 3 / 5 / (ms + zs)) - zs) _ zs :=
    ((hasDerivAt_const _ 1).fun_div (((hasDerivAt_const _ (2 / 5)).fun_div ((hasDerivAt_id' _).const_add es) (by positivity)).fun_add ((hasDerivAt_const _ (3 / 5)).fun_div ((hasDerivAt_id' _).const_add ms) (by positivity))) (by positivity)).fun_sub (hasDerivAt_id' _)
  rw [hder.deriv]
  field_simp
  ring

/-- For positive Gs, es, ms and zs, the ratio q of the Kröner slope to the Reuss slope satisfies 1 − q = zs[Gs(es + ms + zs) − es·ms]/(Gs(es + zs)(ms + zs)). -/
theorem one_minus_kroener_reuss_slope_ratio (Gs es ms zs : ℝ) (hGs : 0 < Gs) (hes : 0 < es) (hms : 0 < ms) (hzs : 0 < zs) :
    1 - (Gs + zs) * es * ms / (Gs * (es + zs) * (ms + zs)) = zs * (Gs * (es + ms + zs) - es * ms) / (Gs * (es + zs) * (ms + zs)) := by
  field_simp
  ring

end KrNerSSelfConsistentShear
